import Mathlib

/-!
# Photothermal ionisation of acceptors: hole release and hole density

A photon lifts the hole of a neutral acceptor to a bound excited level. From there the hole is either freed thermally into the valence band, with probability Ps, or relaxes to the ground level. En is the binding energy of the excited level, measured to the valence band edge, and bt is 1/kT. The thermal emission rate is ν·exp(−bt·En), and Kt is the constant product of ν and the relaxation time.

For the free-hole density pp, one acceptor species of density na is partly compensated by fully ionised donors of density nd. Few acceptors are in excited levels, so the ionised acceptors have density nd + pp and the neutral ones na − nd − pp. Gp is the total rate, per neutral acceptor, at which light and heat bring holes from the ground level to the band. In the steady state it balances capture that ends in the ground level, with coefficient cc.
-/

open Real

namespace PhotothermalIonisationOfAcceptorsHoleRelease

/-- The logarithm of the release probability Ps falls with increasing bt = 1/kT at the rate En · (1 − Ps), the binding energy of the excited level times the probability of relaxation. -/
theorem neg_deriv_log_release_probability (En bt Kt Ps : ℝ) (hEn : 0 < En) (hbt : 0 < bt) (hKt : 0 < Kt)
    (ePs : Ps = 1 / (1 + exp (bt * En) / Kt)) :
    -deriv (fun bt ↦ log (1 / (1 + exp (bt * En) / Kt))) bt = En * (1 - Ps) := by
  subst ePs
  have hder : HasDerivAt (fun bt ↦ log (1 / (1 + exp (bt * En) / Kt))) _ bt :=
    ((hasDerivAt_const _ 1).fun_div ((((hasDerivAt_id' _).mul_const En).exp.div_const Kt).const_add 1) (by positivity)).log (by positivity)
  rw [hder.deriv]
  field_simp
  ring

/-- The logarithmic derivative of the steady-state ionisation rate Gp with respect to the logarithm of the hole density pp, at fixed nd, na and cc, is 1 + pp/(nd + pp) + pp/(na − nd − pp). -/
theorem log_deriv_ionisation_rate_wrt_hole_density (pp nd na cc Gp : ℝ) (hpp : 0 < pp) (hnd : 0 < nd) (hna : 0 < na) (hcc : 0 < cc)
    (hne : na - nd - pp ≠ 0) (hne1 : Gp ≠ 0)
    (eGp : Gp = cc * pp * (nd + pp) / (na - nd - pp)) :
    pp * deriv (fun pp ↦ cc * pp * (nd + pp) / (na - nd - pp)) pp / Gp = 1 + pp / (nd + pp) + pp / (na - nd - pp) := by
  subst eGp
  have hder : HasDerivAt (fun pp ↦ cc * pp * (nd + pp) / (na - nd - pp)) _ pp :=
    (((hasDerivAt_id' _).const_mul cc).fun_mul ((hasDerivAt_id' _).const_add nd)).fun_div ((hasDerivAt_id' _).const_sub (na - nd)) hne
  rw [hder.deriv]
  field_simp
  ring

end PhotothermalIonisationOfAcceptorsHoleRelease
